import Mathlib

/-!
# Drain current and series resistance of a nanowire transistor in the linear region

An n-channel nanowire transistor carries a small drain current at drain voltage Vd. Its total series resistance Rs is constant and split equally between source and drain. The overdrive u is the gate voltage minus the threshold voltage minus Vd/2, with gate and drain voltages taken at the external terminals. The gain factor bt is the low-field mobility times the gate capacitance per length, divided by the gate length. The mobility falls with overdrive as 1/(1 + a·u). Isym is the drain current with series resistance Rs, Itwice that with 2·Rs. Derivatives are with respect to u at fixed Vd, so that the derivative of the current is the transconductance.

In the last theorem the series resistance has an additional part r1/u. The gain factor read from the slope of current/√transconductance against gate voltage is then bt/(1 + bt·r1), called the apparent gain factor.
-/

open Real

namespace DrainCurrentAndSeriesResistanceOf

/-- The closed expression for the drain current satisfies the channel equation in which the voltage across the channel is the drain voltage minus the drop across the series resistance. -/
theorem drain_current_satisfies_channel_equation (u bt Vd a Rs Isym : ℝ) (hu : 0 < u) (hbt : 0 < bt) (hVd : 0 < Vd) (ha : 0 < a)
    (hRs : 0 < Rs) (eIsym : Isym = bt * Vd * u / (1 + (a + bt * Rs) * u)) :
    Isym = bt * u * (Vd - Isym * Rs) / (1 + a * u) := by
  subst eIsym
  field_simp
  ring

/-- The derivative of the total resistance (drain voltage over drain current) with respect to the overdrive is −1/(bt·u²). It contains neither the series resistance nor the mobility degradation coefficient. -/
theorem deriv_total_resistance_eq_neg_inv_gain_mul_overdrive_sq (u bt Vd a Rs : ℝ) (hu : 0 < u) (hbt : 0 < bt) (hVd : 0 < Vd) (ha : 0 < a) (hRs : 0 < Rs) :
    deriv (fun u ↦ Vd / (bt * Vd * u / (1 + (a + bt * Rs) * u))) u = (-1) / (bt * u ^ 2) := by
  have hder : HasDerivAt (fun u ↦ Vd / (bt * Vd * u / (1 + (a + bt * Rs) * u))) _ u :=
    (hasDerivAt_const _ Vd).fun_div (((hasDerivAt_id' _).const_mul (bt * Vd)).fun_div (((hasDerivAt_id' _).const_mul (a + bt * Rs)).const_add 1) (by positivity)) (by positivity)
  rw [hder.deriv]
  field_simp
  ring

/-- When the series resistance is doubled, the transconductance changes by the square of the factor by which the current changes. -/
theorem transconductance_ratio_eq_current_ratio_sq_of_doubled_resistance (u bt Vd a Rs Isym Itwice : ℝ) (hu : 0 < u) (hbt : 0 < bt) (hVd : 0 < Vd) (ha : 0 < a)
    (hRs : 0 < Rs) (hne : deriv (fun u ↦ bt * Vd * u / (1 + (a + bt * Rs) * u)) u ≠ 0)
    (eIsym : Isym = bt * Vd * u / (1 + (a + bt * Rs) * u))
    (eItwice : Itwice = bt * Vd * u / (1 + (a + bt * (2 * Rs)) * u)) :
    deriv (fun u ↦ bt * Vd * u / (1 + (a + bt * (2 * Rs)) * u)) u / deriv (fun u ↦ bt * Vd * u / (1 + (a + bt * Rs) * u)) u = (Itwice / Isym) ^ 2 := by
  subst eItwice eIsym
  have hder1 : HasDerivAt (fun u ↦ bt * Vd * u / (1 + (a + bt * (2 * Rs)) * u)) _ u :=
    ((hasDerivAt_id' _).const_mul (bt * Vd)).fun_div (((hasDerivAt_id' _).const_mul (a + bt * (2 * Rs))).const_add 1) (by positivity)
  have hder2 : HasDerivAt (fun u ↦ bt * Vd * u / (1 + (a + bt * Rs) * u)) _ u :=
    ((hasDerivAt_id' _).const_mul (bt * Vd)).fun_div (((hasDerivAt_id' _).const_mul (a + bt * Rs)).const_add 1) (by positivity)
  rw [hder1.deriv, hder2.deriv]
  field_simp
  ring

/-- Twice the reciprocal of the apparent gain factor at one gate length, minus its reciprocal at double that length, equals the coefficient r1, if r1 is the same in both devices and doubling the length halves bt. -/
theorem gate_dependent_resistance_coefficient_from_two_gate_lengths (bt r1 : ℝ) (hbt : 0 < bt) (hr1 : 0 < r1) :
    2 * (1 + bt * r1) / bt - (1 + bt * r1 / 2) / (bt / 2) = r1 := by
  field_simp
  ring

end DrainCurrentAndSeriesResistanceOf
